import Mathlib

/-!
# Two consecutive first-order ligand losses on a surface

Metal centres on an oxide surface lose their two ligands one at a time, A → B → C, where A has two ligands, B one and C none. Both steps are first order and irreversible, with rate constants that do not change in time. No centres arrive or leave, and all are in state A at time zero.

k1 is the rate constant for the loss of either ligand from A, k2 that for the loss of the remaining ligand from B, and t the time. pB is the probability that a centre is in state B at time t, and ur is the ratio of the density of B to that of A at time t, both for k1 ≠ k2. k is the common value of the two rate constants when they are equal.
-/

open Real

namespace TwoConsecutiveFirstOrderLigandLosses

/-- For unequal rate constants, the time derivative of the explicit probability of state B is k1·exp(−k1·t) − k2·pB. -/
theorem deriv_intermediate_probability_eq_gain_sub_loss (k1 k2 t pB : ℝ) (hk1 : 0 < k1) (hk2 : 0 < k2) (ht : 0 < t) (hne : k2 - k1 ≠ 0)
    (epB : pB = k1 * (exp ((-k1) * t) - exp ((-k2) * t)) / (k2 - k1)) :
    deriv (fun t ↦ k1 * (exp ((-k1) * t) - exp ((-k2) * t)) / (k2 - k1)) t = k1 * exp ((-k1) * t) - k2 * pB := by
  subst epB
  have hder : HasDerivAt (fun t ↦ k1 * (exp ((-k1) * t) - exp ((-k2) * t)) / (k2 - k1)) _ t :=
    ((((hasDerivAt_id' _).const_mul (-k1)).exp.fun_sub ((hasDerivAt_id' _).const_mul (-k2)).exp).const_mul k1).div_const (k2 - k1)
  rw [hder.deriv]
  field_simp
  ring

/-- For unequal rate constants, the time derivative of the explicit ratio of B to A is k1 + (k1 − k2)·ur. -/
theorem deriv_intermediate_reactant_ratio_eq_linear (k1 k2 t ur : ℝ) (hk1 : 0 < k1) (hk2 : 0 < k2) (ht : 0 < t) (hne : k1 - k2 ≠ 0)
    (eur : ur = k1 * (exp ((k1 - k2) * t) - 1) / (k1 - k2)) :
    deriv (fun t ↦ k1 * (exp ((k1 - k2) * t) - 1) / (k1 - k2)) t = k1 + (k1 - k2) * ur := by
  subst eur
  have hder : HasDerivAt (fun t ↦ k1 * (exp ((k1 - k2) * t) - 1) / (k1 - k2)) _ t :=
    ((((hasDerivAt_id' _).const_mul (k1 - k2)).exp.sub_const 1).const_mul k1).div_const (k1 - k2)
  rw [hder.deriv]
  field_simp
  ring

/-- For equal rate constants, the probability of state B, k·t·exp(−k·t), has the value 1/e at the time t = 1/k. -/
theorem intermediate_probability_at_inv_k_of_equal_constants (k : ℝ) (hk : 0 < k) :
    k * (1 / k) * exp ((-k) * (1 / k)) = exp (-1) := by
  field_simp

end TwoConsecutiveFirstOrderLigandLosses
